import Mathlib

/-!
# Removal of a polysilicon deposit by F₂: diffusion and surface reaction in series

F₂ diffuses in a steady state through a flat, isothermal gas layer of thickness d and is consumed at a silicon deposit. The diffusivity D is uniform, and nothing reacts within the layer. Bulk gas flow and the retreat of the surface are neglected. The height above the deposit is y, and n0 is the F₂ number density at y = d. The surface consumes k times the local F₂ density per area and time. This gives the surface density n0 / (1 + k * d / D) and the flux towards the deposit n0 / (1 / k + d / D).

Each removed silicon atom uses s molecules of F₂, and the deposit holds Ns silicon atoms per volume. With b = 1/(k_B T), the surface velocity k takes the value kb = A exp(−b Es), where the prefactor A and the activation energy Es are constant.
-/

open Real

namespace RemovalOfAPolysiliconDepositBy

/-- The F₂ density at the surface plus the density difference across the gas layer equals the density n0 at the outer edge. -/
theorem density_profile_at_outer_edge (k d D n0 : ℝ) (hk : 0 < k) (hd : 0 < d) (hD : 0 < D) (hn0 : 0 < n0) :
    n0 / (1 + k * d / D) + n0 / (1 / k + d / D) * d / D = n0 := by
  field_simp

/-- For the linear density profile, the diffusive flux towards the deposit at any height y > 0 equals the first-order consumption of F₂ at the surface. -/
theorem diffusive_flux_eq_surface_consumption (k d D n0 y : ℝ) (hk : 0 < k) (hd : 0 < d) (hD : 0 < D) (hn0 : 0 < n0) (hy : 0 < y) :
    D * deriv (fun y ↦ n0 / (1 + k * d / D) + n0 / (1 / k + d / D) * y / D) y = k * (n0 / (1 + k * d / D) + n0 / (1 / k + d / D) * 0 / D) := by
  have hder : HasDerivAt (fun y ↦ n0 / (1 + k * d / D) + n0 / (1 / k + d / D) * y / D) _ y :=
    (((hasDerivAt_id' _).const_mul (n0 / (1 / k + d / D))).div_const D).const_add (n0 / (1 + k * d / D))
  rw [hder.deriv]
  field_simp
  ring

/-- With n0, D and d independent of temperature, the apparent activation energy of the thickness removal rate, defined as minus the derivative of its logarithm with respect to b, is Es / (1 + kb d/D). -/
theorem apparent_activation_energy_of_removal_rate (d D n0 s Ns b Es A kb : ℝ) (hd : 0 < d) (hD : 0 < D) (hn0 : 0 < n0) (hs : 0 < s)
    (hNs : 0 < Ns) (hb : 0 < b) (hEs : 0 < Es) (hA : 0 < A) (ekb : kb = A * exp ((-b) * Es)) :
    -deriv (fun b ↦ log (n0 / (s * Ns) / (1 / (A * exp ((-b) * Es)) + d / D))) b = Es / (1 + kb * d / D) := by
  subst ekb
  have hder : HasDerivAt (fun b ↦ log (n0 / (s * Ns) / (1 / (A * exp ((-b) * Es)) + d / D))) _ b :=
    ((hasDerivAt_const _ (n0 / (s * Ns))).fun_div (((hasDerivAt_const _ 1).fun_div (((hasDerivAt_id' _).fun_neg.mul_const Es).exp.const_mul A) (by positivity)).add_const (d / D)) (by positivity)).log (by positivity)
  rw [hder.deriv]
  field_simp
  ring

end RemovalOfAPolysiliconDepositBy
